import Mathlib

/-!
# Noise edge and top eigenvalue in PCA of a common signature plus noise

Each of N batches gives a vector of p features: a common signature along one direction plus independent unit-variance Gaussian noise. With n = N − 1 and p, n large, g > 0 is the limit of p/n and b > 0 is the limiting variance of the signature. The sample covariance matrix has noise eigenvalues up to the edge (1 + √g)².

Let K be the n×n Gram matrix of the pure-noise rows, divided by n. For z above the edge, tr(z − K)⁻¹/n tends to G(z), which satisfies z = ψ(G(z)) with ψ(x) = 1/x + g/(1 − x). The variable x stands for a value of G. For b > √g the top sample eigenvalue separates from the noise, and its limit λ obeys G(λ) = 1/(1 + b). These random-matrix results are premises; the theorems are the algebra and calculus steps built on them.
-/

open Real

namespace NoiseEdgeAndTopEigenvalueIn

/-- For g > 0, the derivative of ψ(x) = 1/x + g/(1 − x) with respect to x vanishes at x = 1/(1 + √g). -/
theorem psi_deriv_vanishes_at_critical_point (g : ℝ) (hg : 0 < g) (hne : 1 - 1 / (1 + √g) ≠ 0) :
    deriv (fun x ↦ 1 / x + g / (1 - x)) (1 / (1 + √g)) = 0 := by
  have hder : HasDerivAt (fun x ↦ 1 / x + g / (1 - x)) _ (1 / (1 + √g)) :=
    ((hasDerivAt_const _ 1).fun_div (hasDerivAt_id' _) (by positivity)).fun_add ((hasDerivAt_const _ g).fun_div ((hasDerivAt_id' _).const_sub 1) (by positivity))
  rw [hder.deriv]
  grind

/-- At x = 1/(1 + √g), the function ψ takes the value (1 + √g)², the noise edge. -/
theorem psi_at_critical_point_eq_noise_edge (g : ℝ) (hg : 0 < g) (hne : 1 - 1 / (1 + √g) ≠ 0) :
    1 / (1 / (1 + √g)) + g / (1 - 1 / (1 + √g)) = (1 + √g) ^ 2 := by
  grind

/-- For positive g and b, ψ(1/(1 + b)) equals (1 + b)(1 + g/b), the expression that gives the limiting top eigenvalue when b > √g. -/
theorem psi_at_inv_one_add_b_eq_top_eigenvalue_formula (g b : ℝ) (hg : 0 < g) (hb : 0 < b) (hne : 1 - 1 / (1 + b) ≠ 0) :
    1 / (1 / (1 + b)) + g / (1 - 1 / (1 + b)) = (1 + b) * (1 + g / b) := by
  grind

/-- For positive g and b, the expression (1 + b)(1 + g/b) minus the noise edge (1 + √g)² equals (b − √g)²/b. When b > √g, this is the gap between the limiting top eigenvalue and the edge. -/
theorem top_eigenvalue_formula_sub_noise_edge (g b : ℝ) (hg : 0 < g) (hb : 0 < b) :
    (1 + b) * (1 + g / b) - (1 + √g) ^ 2 = (b - √g) ^ 2 / b := by
  grind

end NoiseEdgeAndTopEigenvalueIn
